import Mathlib

/-!
# Metal deposition at constant potential: concentration decay and deposition time

Metal ions, such as Ag⁺, are deposited from a stirred bath onto an electrode held at constant potential. The bath volume V, electrode area A and mass-transfer coefficient m are constant. The metal forms a pure phase of unit activity, and there are no side reactions or charging currents. The Nernst equation fixes the ion concentration at the electrode surface, and the deposition rate is proportional to the excess of the bath concentration over this surface value.

The symbol x is the time, and q = mA/V is the rate constant. The symbol a is the surface concentration divided by the initial bath concentration. The bath concentration divided by its initial value is a + (1 − a)·exp(−q·x). The symbol b is a target value of this ratio, and log((1 − a)/(b − a)) is q times the time needed to reach it.
-/

open Real

namespace MetalDepositionAtConstantPotentialConcentration

/-- The time derivative of the relative bath concentration a + (1 − a)·exp(−q·x) is −q times its excess over the relative surface concentration a. -/
theorem deriv_concentration_ratio_eq_neg_rate_mul_excess (x a q : ℝ) (hx : 0 < x) (ha : 0 < a) (hq : 0 < q) :
    deriv (fun x ↦ a + (1 - a) * exp ((-q) * x)) x = (-q) * (a + (1 - a) * exp ((-q) * x) - a) := by
  have hder : HasDerivAt (fun x ↦ a + (1 - a) * exp ((-q) * x)) _ x :=
    (((hasDerivAt_id' _).const_mul (-q)).exp.const_mul (1 - a)).const_add a
  rw [hder.deriv]
  ring

/-- The derivative of the scaled deposition time log((1 − a)/(b − a)) with respect to the relative surface concentration a, taken at a = 0, is 1/b − 1. -/
theorem deriv_scaled_deposition_time_at_zero_surface_concentration (b : ℝ) (hb : 0 < b) (hne : b - 0 ≠ 0) :
    deriv (fun a ↦ log ((1 - a) / (b - a))) 0 = 1 / b - 1 := by
  have hder : HasDerivAt (fun a ↦ log ((1 - a) / (b - a))) _ 0 :=
    (((hasDerivAt_id' _).const_sub 1).fun_div ((hasDerivAt_id' _).const_sub b) (by positivity)).log (by positivity)
  rw [hder.deriv]
  field_simp
  ring

end MetalDepositionAtConstantPotentialConcentration
